import Mathlib

/-!
# Chlorine coverage and limiting rates in pulsed-bias etching of silicon

Silicon is etched by Cl atoms and Cl₂⁺ ions under a rectangular bias of period T and on-fraction d. Bare sites are chlorinated at constant rate a; chlorinated sites are removed, exposing bare ones, at rate b during the pulse only. No other channel acts. The chlorinated fraction θ obeys θ′ = a(1−θ)−bθ in the pulse and θ′ = a(1−θ) in the pause; primes denote derivatives in time t, measured from the pulse's start.

Here k = a+b, p = kdT, q = a(1−d)T, x = exp(−p), y = exp(−q), and ths = a/k is the steady coverage under bias. In the periodic state, uex is θ−ths at the pulse's start; thon and thoff are θ during pulse and pause. The mean removal rates per site for fast (T→0) and slow (T→∞) pulsing are taken as given: rF = dab/(a+db), rS = dab/(a+b).
-/

open Real

namespace ChlorineCoverageAndLimitingRatesIn

/-- The coverage during the pulse, thon = ths + uex·exp(−kt), has time derivative a(1 − thon) − b·thon: adsorption on bare sites minus removal of chlorinated ones. -/
theorem pulse_coverage_solves_rate_equation (a b T t d k ths p x q y uex thon : ℝ) (ha : 0 < a) (hb : 0 < b) (hT : 0 < T)
    (ht : 0 < t) (hd : 0 < d) (hne : 1 - x * y ≠ 0)
    (hne1 : 1 - exp (-((a + b) * d * T)) * exp (-(a * (1 - d) * T)) ≠ 0) (ek : k = a + b)
    (eths : ths = a / k) (ep : p = k * d * T) (ex : x = exp (-p)) (eq : q = a * (1 - d) * T)
    (ey : y = exp (-q)) (euex : uex = b / k * (1 - y) / (1 - x * y))
    (ethon : thon = ths + uex * exp ((-k) * t)) :
    deriv (fun t ↦ a / (a + b) + b / (a + b) * (1 - exp (-(a * (1 - d) * T))) / (1 - exp (-((a + b) * d * T)) * exp (-(a * (1 - d) * T))) * exp ((-(a + b)) * t)) t = a * (1 - thon) - b * thon := by
  subst ethon euex ey eq ex ep eths ek
  have hder : HasDerivAt (fun t ↦ a / (a + b) + b / (a + b) * (1 - exp (-(a * (1 - d) * T))) / (1 - exp (-((a + b) * d * T)) * exp (-(a * (1 - d) * T))) * exp ((-(a + b)) * t)) _ t :=
    (((hasDerivAt_id' _).const_mul (-(a + b))).exp.const_mul (b / (a + b) * (1 - exp (-(a * (1 - d) * T))) / (1 - exp (-((a + b) * d * T)) * exp (-(a * (1 - d) * T))))).const_add (a / (a + b))
  rw [hder.deriv]
  field_simp
  ring

/-- The coverage during the pause, thoff = 1 − (1 − ths − uex·x)·exp(−a(t − dT)), has time derivative a(1 − thoff), the adsorption term alone. -/
theorem pause_coverage_solves_rate_equation (a b T t d k ths p x q y uex thoff : ℝ) (ha : 0 < a) (hb : 0 < b) (hT : 0 < T)
    (ht : 0 < t) (hd : 0 < d) (hne : 1 - x * y ≠ 0)
    (hne1 : 1 - exp (-((a + b) * d * T)) * exp (-(a * (1 - d) * T)) ≠ 0) (ek : k = a + b)
    (eths : ths = a / k) (ep : p = k * d * T) (ex : x = exp (-p)) (eq : q = a * (1 - d) * T)
    (ey : y = exp (-q)) (euex : uex = b / k * (1 - y) / (1 - x * y))
    (ethoff : thoff = 1 - (1 - ths - uex * x) * exp ((-a) * (t - d * T))) :
    deriv (fun t ↦ 1 - (1 - a / (a + b) - b / (a + b) * (1 - exp (-(a * (1 - d) * T))) / (1 - exp (-((a + b) * d * T)) * exp (-(a * (1 - d) * T))) * exp (-((a + b) * d * T))) * exp ((-a) * (t - d * T))) t = a * (1 - thoff) := by
  subst ethoff euex ey eq ex ep eths ek
  have hder : HasDerivAt (fun t ↦ 1 - (1 - a / (a + b) - b / (a + b) * (1 - exp (-(a * (1 - d) * T))) / (1 - exp (-((a + b) * d * T)) * exp (-(a * (1 - d) * T))) * exp (-((a + b) * d * T))) * exp ((-a) * (t - d * T))) _ t :=
    ((((hasDerivAt_id' _).sub_const (d * T)).const_mul (-a)).exp.const_mul (1 - a / (a + b) - b / (a + b) * (1 - exp (-(a * (1 - d) * T))) / (1 - exp (-((a + b) * d * T)) * exp (-(a * (1 - d) * T))) * exp (-((a + b) * d * T)))).const_sub 1
  rw [hder.deriv]
  ring

/-- With uex = (b/k)(1 − y)/(1 − xy), the coverage at the end of the pause, t = T, equals ths + uex, its value at the start of the pulse. -/
theorem coverage_returns_after_one_period (a b T d k ths p x q y uex : ℝ) (ha : 0 < a) (hb : 0 < b) (hT : 0 < T) (hd : 0 < d)
    (hne : 1 - x * y ≠ 0)
    (hne1 : 1 - exp (-((a + b) * d * T)) * exp (-(a * (1 - d) * T)) ≠ 0) (ek : k = a + b)
    (eths : ths = a / k) (ep : p = k * d * T) (ex : x = exp (-p)) (eq : q = a * (1 - d) * T)
    (ey : y = exp (-q)) (euex : uex = b / k * (1 - y) / (1 - x * y)) :
    1 - (1 - a / (a + b) - b / (a + b) * (1 - exp (-(a * (1 - d) * T))) / (1 - exp (-((a + b) * d * T)) * exp (-(a * (1 - d) * T))) * exp (-((a + b) * d * T))) * exp ((-a) * (T - d * T)) = ths + uex := by
  subst euex ey eq ex ep eths ek
  grind

/-- For the decay factors x of the pulse and y of the pause, the difference between 1 − xy and (1 − x)(1 − y) equals x(1 − y) + y(1 − x). -/
theorem decay_factor_difference_identity (a b T d k p x q y : ℝ) (ha : 0 < a) (hb : 0 < b) (hT : 0 < T) (hd : 0 < d)
    (ek : k = a + b) (ep : p = k * d * T) (ex : x = exp (-p)) (eq : q = a * (1 - d) * T)
    (ey : y = exp (-q)) :
    1 - x * y - (1 - x) * (1 - y) = x * (1 - y) + y * (1 - x) := by
  subst ey eq ex ep ek
  ring

/-- The coverage at the start of a pulse, with the factor (1 − y)/(1 − xy) in uex replaced by its short-period form q/(p + q), equals a/(a + db). -/
theorem leading_order_coverage_for_fast_pulsing (a b T d k p q ths : ℝ) (ha : 0 < a) (hb : 0 < b) (hT : 0 < T) (hd : 0 < d)
    (hne : p + q ≠ 0) (ek : k = a + b) (ep : p = k * d * T) (eq : q = a * (1 - d) * T)
    (eths : ths = a / k) :
    ths + b / k * q / (p + q) = a / (a + d * b) := by
  subst eths eq ep ek
  grind

/-- The ratio of the fast-pulsing rate to the slow-pulsing rate, minus 1, equals b(1 − d)/(a + db). -/
theorem fast_slow_ratio_minus_one (a b d rF rS : ℝ) (ha : 0 < a) (hb : 0 < b) (hd : 0 < d)
    (erF : rF = d * a * b / (a + d * b)) (erS : rS = d * a * b / (a + b)) :
    rF / rS - 1 = b * (1 - d) / (a + d * b) := by
  subst erS erF
  field_simp
  ring

/-- The inverse on-fraction 1/d, minus the ratio of the fast-pulsing rate to the slow-pulsing rate, equals a(1 − d)/(d(a + db)). -/
theorem inverse_on_fraction_minus_fast_slow_ratio (a b d rF rS : ℝ) (ha : 0 < a) (hb : 0 < b) (hd : 0 < d)
    (erF : rF = d * a * b / (a + d * b)) (erS : rS = d * a * b / (a + b)) :
    1 / d - rF / rS = a * (1 - d) / (d * (a + d * b)) := by
  subst erS erF
  field_simp
  ring

/-- At fixed b and d, the logarithmic sensitivity of the fast-pulsing rate to the adsorption rate, (a/rF)·∂rF/∂a, equals db/(a + db). -/
theorem fast_rate_sensitivity_to_adsorption (a b d rF : ℝ) (ha : 0 < a) (hb : 0 < b) (hd : 0 < d)
    (erF : rF = d * a * b / (a + d * b)) :
    a * deriv (fun a ↦ d * a * b / (a + d * b)) a / rF = d * b / (a + d * b) := by
  subst erF
  have hder : HasDerivAt (fun a ↦ d * a * b / (a + d * b)) _ a :=
    (((hasDerivAt_id' _).const_mul d).mul_const b).fun_div ((hasDerivAt_id' _).add_const (d * b)) (by positivity)
  rw [hder.deriv]
  field_simp
  ring

/-- At fixed b and d, the logarithmic sensitivity of the slow-pulsing rate to the adsorption rate, (a/rS)·∂rS/∂a, equals b/(a + b). -/
theorem slow_rate_sensitivity_to_adsorption (a b d rS : ℝ) (ha : 0 < a) (hb : 0 < b) (hd : 0 < d) (erS : rS = d * a * b / (a + b)) :
    a * deriv (fun a ↦ d * a * b / (a + b)) a / rS = b / (a + b) := by
  subst erS
  have hder : HasDerivAt (fun a ↦ d * a * b / (a + b)) _ a :=
    (((hasDerivAt_id' _).const_mul d).mul_const b).fun_div ((hasDerivAt_id' _).add_const b) (by positivity)
  rw [hder.deriv]
  field_simp
  ring

end ChlorineCoverageAndLimitingRatesIn
